import Mathlib

/-!
# Tetrahedral and icosahedral quadrature on the sphere: two moments

A semilocal pseudopotential requires an average over unit vectors Ω. A quadrature rule replaces it by a weighted sum over a few directions. The tetrahedral rule gives weight 1/4 to each of (1, 1, 1), (1, −1, −1), (−1, 1, −1) and (−1, −1, 1), divided by √3. The icosahedral rule gives weight 1/12 to each of (1, ±gr, 0), (0, 1, ±gr), (±gr, 0, 1) and their opposites, divided by √(1 + gr²), where gr = (1 + √5)/2 is the golden ratio. For an even function it reduces to six directions of weight 1/6. In the theorems, x, y and z are the Cartesian components of a vector A, assumed positive, and rr = x² + y² + z² is its squared length. The functions averaged are powers of the scalar product A·Ω.
-/

open Real

namespace TetrahedralAndIcosahedralQuadratureOnThe

/-- For a vector A = (x, y, z) with positive components, the mean of (A·Ω)² over the four vertex directions of the tetrahedron is rr/3, one third of the squared length of A. -/
theorem tetrahedral_rule_second_moment (x y z rr : ℝ) (hx : 0 < x) (hy : 0 < y) (hz : 0 < z) (err : rr = x ^ 2 + y ^ 2 + z ^ 2) :
    ((x + y + z) ^ 2 + (x - y - z) ^ 2 + (y - x - z) ^ 2 + (z - x - y) ^ 2) / 12 = rr / 3 := by
  subst err
  ring

/-- For a vector A = (x, y, z) with positive components, the mean of (A·Ω)⁴ over six vertex directions of the icosahedron, one from each antipodal pair, is rr²/5, one fifth of the fourth power of the length of A. -/
theorem icosahedral_rule_fourth_moment (x y z gr rr : ℝ) (hx : 0 < x) (hy : 0 < y) (hz : 0 < z) (egr : gr = (1 + √5) / 2)
    (err : rr = x ^ 2 + y ^ 2 + z ^ 2) :
    ((x + gr * y) ^ 4 + (x - gr * y) ^ 4 + (y + gr * z) ^ 4 + (y - gr * z) ^ 4 + (z + gr * x) ^ 4 + (z - gr * x) ^ 4) / (6 * (1 + gr ^ 2) ^ 2) = rr ^ 2 / 5 := by
  subst err egr
  grind

end TetrahedralAndIcosahedralQuadratureOnThe
